import Mathlib

/-!
# Wafer bending stiffness and the polishing pressure error

A wafer, treated as a thin plate without edges, lies between a film on a rigid carrier above and a pad on a rigid platen below. Film and pad keep contact and respond linearly and locally, with stiffnesses per unit area f and p; the load is fixed. The wafer thickness departs from its mean by d·cos(qx); unstressed, the back face rises by s·d and the front face protrudes by (1 − s)·d. The upward bending deflection w·cos(qx) gives extra compression amplitudes s·d + w (film) and (1 − s)·d − w (pad). B = Dq⁴, where D is the plate's bending stiffness; the long-wavelength approximation sets B = 0. ws is the equilibrium value of w, P the amplitude of the polishing pressure change, and ratio is P divided by its long-wavelength value. The parameters f, p, s, d are positive.
-/

open Real

namespace WaferBendingStiffnessAndThePolishing

/-- For B > 0, the expression f(s·d + w)²/2 + p((1 − s)d − w)²/2 + B·w²/2, proportional to the elastic energy of film, pad and wafer, has zero derivative with respect to w at ws = (p(1 − s) − f·s)d/(f + p + B). -/
theorem elastic_energy_stationary_at_equilibrium_deflection (f p s d B ws : ℝ) (hf : 0 < f) (hp : 0 < p) (hs : 0 < s) (hd : 0 < d) (hB : 0 < B)
    (ews : ws = (p * (1 - s) - f * s) * d / (f + p + B)) :
    deriv (fun w ↦ f * (s * d + w) ^ 2 / 2 + p * ((1 - s) * d - w) ^ 2 / 2 + B * w ^ 2 / 2) ws = 0 := by
  subst ews
  have hder : HasDerivAt (fun w ↦ f * (s * d + w) ^ 2 / 2 + p * ((1 - s) * d - w) ^ 2 / 2 + B * w ^ 2 / 2) _ ((p * (1 - s) - f * s) * d / (f + p + B)) :=
    ((((((hasDerivAt_id' _).const_add (s * d)).fun_pow 2).const_mul f).div_const 2).fun_add (((((hasDerivAt_id' _).const_sub ((1 - s) * d)).fun_pow 2).const_mul p).div_const 2)).fun_add ((((hasDerivAt_id' _).fun_pow 2).const_mul B).div_const 2)
  rw [hder.deriv]
  field_simp
  ring

/-- For B > 0, the pad stiffness times the extra pad compression at the deflection ws equals the pressure change P = p·d(f + (1 − s)B)/(f + p + B). -/
theorem pad_pressure_change_at_equilibrium_deflection (f p s d B P ws : ℝ) (hf : 0 < f) (hp : 0 < p) (hs : 0 < s) (hd : 0 < d) (hB : 0 < B)
    (eP : P = p * d * (f + (1 - s) * B) / (f + p + B))
    (ews : ws = (p * (1 - s) - f * s) * d / (f + p + B)) :
    p * ((1 - s) * d - ws) = P := by
  subst ews eP
  field_simp
  ring

/-- At B = 0, the formula for the pressure change reduces to the long-wavelength value: d times the series stiffness f·p/(f + p) of film and pad. -/
theorem pressure_change_without_bending_stiffness (f p s d : ℝ) (hf : 0 < f) (hp : 0 < p) (hs : 0 < s) (hd : 0 < d) (hne : f + p + 0 ≠ 0) :
    p * d * (f + (1 - s) * 0) / (f + p + 0) = d * f * p / (f + p) := by
  ring

/-- For B > 0, the relative departure of the pressure change from its long-wavelength value, ratio − 1, equals B[(1 − s)/f − 1/(f + p)] divided by 1 + B/(f + p). -/
theorem full_relative_pressure_correction (f p s d B P ratio : ℝ) (hf : 0 < f) (hp : 0 < p) (hs : 0 < s) (hd : 0 < d) (hB : 0 < B)
    (eP : P = p * d * (f + (1 - s) * B) / (f + p + B))
    (eratio : ratio = P / (d * f * p / (f + p))) :
    ratio - 1 = B * ((1 - s) / f - 1 / (f + p)) / (1 + B / (f + p)) := by
  subst eratio eP
  field_simp
  ring

/-- The pressure change divided by its long-wavelength value has derivative (1 − s)/f − 1/(f + p) with respect to B at B = 0. -/
theorem first_order_coefficient_of_relative_pressure_correction (f p s d : ℝ) (hf : 0 < f) (hp : 0 < p) (hs : 0 < s) (hd : 0 < d) (hne : f + p + 0 ≠ 0) :
    deriv (fun B ↦ p * d * (f + (1 - s) * B) / (f + p + B) / (d * f * p / (f + p))) 0 = (1 - s) / f - 1 / (f + p) := by
  have hder : HasDerivAt (fun B ↦ p * d * (f + (1 - s) * B) / (f + p + B) / (d * f * p / (f + p))) _ 0 :=
    (((((hasDerivAt_id' _).const_mul (1 - s)).const_add f).const_mul (p * d)).fun_div ((hasDerivAt_id' _).const_add (f + p)) (by positivity)).div_const (d * f * p / (f + p))
  rw [hder.deriv]
  field_simp
  ring

end WaferBendingStiffnessAndThePolishing
